import Mathlib

/-!
# Electrons and holes in a two-state semiconductor cell

A semiconductor is modelled as equal, independent cells at temperature T and Fermi level E_F. Each cell has one spin-resolved conduction state at energy E_c and one valence state lower by the gap E_g; electrons do not interact. Here z = exp((E_F − E_c)/kT) and w = exp(−E_g/kT). The four microstates have the grand canonical weights 1 (both states empty), z (only the conduction state filled), z/w (only the valence state filled) and z²/w (both filled). The electron filling u is the mean occupation of the conduction state, equal to the electron density n divided by the cell density; the hole filling is the probability that the valence state is empty. The activity coefficient is f = 1/(1 − u). At uniform cell density, the Einstein factor qD/(μkT) is taken as 1 + d ln f/d ln n, with D the electrons' diffusion coefficient, μ their mobility and q the elementary charge.
-/

open Real

namespace ElectronsAndHolesInATwo

/-- The weights of the two microstates with a filled conduction state, divided by the sum of all four weights, give the electron filling z/(1 + z). -/
theorem electron_filling_from_microstates (z w : ℝ) (hz : 0 < z) (hw : 0 < w) :
    (z + z ^ 2 / w) / (1 + z + z / w + z ^ 2 / w) = z / (1 + z) := by
  field_simp
  ring

/-- The weights of the two microstates with an empty valence state, divided by the sum of all four weights, give the hole filling w/(w + z). -/
theorem hole_filling_from_microstates (z w : ℝ) (hz : 0 < z) (hw : 0 < w) :
    (1 + z) / (1 + z + z / w + z ^ 2 / w) = w / (w + z) := by
  field_simp
  ring

/-- The product of the electron and hole fillings equals the gap's Boltzmann factor w times one minus the electron filling times one minus the hole filling. -/
theorem filling_product_eq_boltzmann_factor_mul_unfilled_fractions (z w : ℝ) (hz : 0 < z) (hw : 0 < w) :
    (z + z ^ 2 / w) * (1 + z) / (1 + z + z / w + z ^ 2 / w) ^ 2 = w * (1 - z / (1 + z)) * (1 - w / (w + z)) := by
  field_simp
  ring

/-- At z = √w the hole filling equals the electron filling, and both are √w/(1 + √w). -/
theorem hole_filling_eq_electron_filling_at_sqrt (w : ℝ) (hw : 0 < w) :
    w / (w + √w) = √w / (1 + √w) := by
  grind

/-- For ln f = −ln(1 − u), the Einstein factor 1 + u · d(ln f)/du equals 1/(1 − u). -/
theorem einstein_factor_eq_inv_one_sub_filling (u : ℝ) (hu : 0 < u) (hne : 1 - u ≠ 0) :
    1 + u * deriv (fun u ↦ -log (1 - u)) u = 1 / (1 - u) := by
  have hder : HasDerivAt (fun u ↦ -log (1 - u)) _ u :=
    (((hasDerivAt_id' _).const_sub 1).log hne).fun_neg
  rw [hder.deriv]
  field_simp
  ring

/-- The derivative of the electron filling z/(1 + z) with respect to z, multiplied by z, equals the filling minus its square, which is the variance of the conduction state's occupation. -/
theorem filling_response_eq_occupation_variance (z : ℝ) (hz : 0 < z) :
    z * deriv (fun z ↦ z / (1 + z)) z = z / (1 + z) - (z / (1 + z)) ^ 2 := by
  have hder : HasDerivAt (fun z ↦ z / (1 + z)) _ z :=
    (hasDerivAt_id' _).fun_div ((hasDerivAt_id' _).const_add 1) (by positivity)
  rw [hder.deriv]
  field_simp

end ElectronsAndHolesInATwo
